import Mathlib

/-!
# Biaxial modulus of an isotropic elastic film

A linear, isotropic elastic film is strained equally along both in-plane directions, and its top face is free of stress. The biaxial modulus is the ratio of in-plane stress to in-plane strain. lam and mu are Lamé's constants λ and μ, both taken as positive, and ep is the elastic strain along each in-plane direction, taken as tensile. The free face sets the strain along the film normal to −2·lam·ep/(lam + 2·mu), and umin is the elastic energy per unit volume at this normal strain. In terms of Lamé's constants, the bulk modulus is lam + 2·mu/3 and the shear modulus is mu. Where the bulk and shear moduli are themselves the variables, they are called KS and GS.
-/

open Real

namespace BiaxialModulusOfAnIsotropicElastic

/-- With the normal strain set by the free face, the elastic energy per unit volume equals the biaxial modulus 2·mu·(3·lam + 2·mu)/(lam + 2·mu) times the square of the in-plane strain. -/
theorem energy_density_eq_biaxial_modulus_mul_strain_sq (lam mu ep umin : ℝ) (hlam : 0 < lam) (hmu : 0 < mu) (hep : 0 < ep)
    (eumin : umin = lam / 2 * (2 * ep + (-2) * lam * ep / (lam + 2 * mu)) ^ 2 + mu * (2 * ep ^ 2 + ((-2) * lam * ep / (lam + 2 * mu)) ^ 2)) :
    umin = 2 * mu * (3 * lam + 2 * mu) / (lam + 2 * mu) * ep ^ 2 := by
  subst eumin
  field_simp
  ring

/-- The biaxial modulus written with the bulk and shear moduli, 18BG/(3B + 4G), equals its form in Lamé's constants when B = lam + 2·mu/3 and G = mu. -/
theorem biaxial_modulus_bulk_shear_form_eq_lame_form (lam mu : ℝ) (hlam : 0 < lam) (hmu : 0 < mu) :
    18 * (lam + 2 * mu / 3) * mu / (3 * (lam + 2 * mu / 3) + 4 * mu) = 2 * mu * (3 * lam + 2 * mu) / (lam + 2 * mu) := by
  field_simp
  ring

/-- At fixed bulk modulus KS, the derivative of the biaxial modulus with respect to the shear modulus GS is 54·KS²/(3·KS + 4·GS)². -/
theorem deriv_biaxial_modulus_wrt_shear_modulus (KS GS : ℝ) (hKS : 0 < KS) (hGS : 0 < GS) :
    deriv (fun GS ↦ 18 * KS * GS / (3 * KS + 4 * GS)) GS = 54 * KS ^ 2 / (3 * KS + 4 * GS) ^ 2 := by
  have hder : HasDerivAt (fun GS ↦ 18 * KS * GS / (3 * KS + 4 * GS)) _ GS :=
    ((hasDerivAt_id' _).const_mul (18 * KS)).fun_div (((hasDerivAt_id' _).const_mul 4).const_add (3 * KS)) (by positivity)
  rw [hder.deriv]
  ring

end BiaxialModulusOfAnIsotropicElastic
